import Mathlib

/-!
# Two algebraic steps for the autoionisation width of the 2s2p ¹P state of two-electron ions

The nonrelativistic autoionisation width of the 2s2p ¹P state of a two-electron ion tends to a constant Γ₀ as the nuclear charge Z grows. Γ₀ involves the exchange integral of P₂ₛY₁ with the outgoing p wave. With r the radial distance in units of 1/Z bohr, the reduced 2s function is P₂ₛ ∝ r(1 − r/2)exp(−r/2), and the 1s–2p dipole potential is Y₁ ∝ [1 − exp(−3r/2)(1 + 3r/2 + 9r²/8 + 27r³/64)]/r².

A model keeps one level, at energy Z²ε₀ above threshold (ε₀ = 1/4 hartree), and one continuum. Its squared coupling is assumed proportional to √x/(x² + 6x + 25), where x is the continuum energy divided by the level energy. Its width is Γ = 4Z²ε₀w(1 − w), where w is the positive fourth root of 1 − Γ₀/(ε₀Z²). These formulas are taken as given.
-/

open Real

namespace TwoAlgebraicStepsForTheAutoionisation

/-- For r > 0, the factor 1/r − 1/2, which comes from P₂ₛ/r², times the cubic polynomial in the dipole potential Y₁ equals 1/r + 1 + 3r/8 − 9r²/64 − 27r³/2⁷. -/
theorem exchange_integrand_factor_expansion (r : ℝ) (hr : 0 < r) :
    (1 / r - 1 / 2) * (1 + 3 * r / 2 + 9 * r ^ 2 / 8 + 27 * r ^ 3 / 64) = 1 / r + 1 + 3 * r / 8 - 9 * r ^ 2 / 64 - 27 * r ^ 3 / 2 ^ 7 := by
  field_simp
  ring

/-- For w > 0, 4w(1 − w)(1 + w)(1 + w²) = 4w(1 − w⁴). This is the cross-multiplied form of the equality between two expressions for the model's width ratio Γ/Γ₀, namely 4w(1 − w)/(1 − w⁴) and 4w/[(1 + w)(1 + w²)]. -/
theorem model_width_ratio_cross_multiplied (w : ℝ) (hw : 0 < w) :
    4 * w * (1 - w) * (1 + w) * (1 + w ^ 2) = 4 * w * (1 - w ^ 4) := by
  ring

end TwoAlgebraicStepsForTheAutoionisation
